import Mathlib

/-!
# Driven two-level atom: line width, resonant transient and repeated Liouvillian eigenvalues

A two-level atom at rest is driven with Rabi frequency Om = Ω and detuning Δ (rotating-wave approximation). Its only damping is Markovian spontaneous emission at zero temperature, at rate g = γ. The stationary excited population is p_ss = (Ω²/4)/(Δ² + γ²/4 + Ω²/2). On resonance, starting from the ground state, the excited population at time t is p(t) = p_ss{1 − exp(−3γt/4)[cosh(κt) + (3γ/(4κ))sinh(κt)]}, with k = κ = √(γ²/16 − Ω²) for Ω < γ/4. For Ω > γ/4, κ = iμ with mu = μ = √(Ω² − γ²/16); Osq is Ω². The Liouvillian's nonzero eigenvalues λ solve the characteristic cubic x³ + x²/2 + x(dsq + fsq) + dsq/2 = 0, where x = λ/γ + 1/2, dsq = Δ²/γ² and fsq = Ω²/γ². A repeated root is written x = −y.
-/

open Real

namespace DrivenTwoLevelAtomLineWidth

/-- At the detuning Δ = √(γ² + 2Ω²)/2, the stationary excited population equals half its resonant value Ω²/(γ² + 2Ω²). -/
theorem stationary_population_half_maximum (g Om : ℝ) (hg : 0 < g) (hOm : 0 < Om) :
    Om ^ 2 / 4 / ((√(g ^ 2 + 2 * Om ^ 2) / 2) ^ 2 + g ^ 2 / 4 + Om ^ 2 / 2) = Om ^ 2 / (g ^ 2 + 2 * Om ^ 2) / 2 := by
  field_simp
  rw [Real.sq_sqrt (by positivity)]
  ring

/-- For real κ > 0, the factor cosh(κt) + (3γ/(4κ))sinh(κt) in the resonant transient is the sum of exp(κt) and exp(−κt) with the weights (1 + 3γ/(4κ))/2 and (1 − 3γ/(4κ))/2, respectively. -/
theorem transient_as_weighted_exponentials (g t k : ℝ) (hg : 0 < g) (ht : 0 < t) (hk : 0 < k) :
    cosh (k * t) + 3 * g / (4 * k) * sinh (k * t) = (1 + 3 * g / (4 * k)) / 2 * exp (k * t) + (1 - 3 * g / (4 * k)) / 2 * exp ((-k) * t) := by
  simp only [Real.sinh_eq, Real.cosh_eq, Real.tanh_eq_sinh_div_cosh]
  field_simp
  ring

/-- On resonance with Ω² = γ²/16 + μ² and μ > 0, the excited population p(t) = [Ω²/(γ² + 2Ω²)]{1 − exp(−3γt/4)[cos(μt) + (3γ/(4μ))sin(μt)]} has the time derivative (Ω²/2)exp(−3γt/4)sin(μt)/μ for t > 0. -/
theorem population_derivative_in_oscillatory_regime (g t mu Osq : ℝ) (hg : 0 < g) (ht : 0 < t) (hmu : 0 < mu)
    (eOsq : Osq = g ^ 2 / 16 + mu ^ 2) :
    deriv (fun t ↦ (g ^ 2 / 16 + mu ^ 2) / (g ^ 2 + 2 * (g ^ 2 / 16 + mu ^ 2)) * (1 - exp ((-3) * g * t / 4) * (cos (mu * t) + 3 * g / (4 * mu) * sin (mu * t)))) t = Osq / 2 * exp ((-3) * g * t / 4) * sin (mu * t) / mu := by
  subst eOsq
  have hder : HasDerivAt (fun t ↦ (g ^ 2 / 16 + mu ^ 2) / (g ^ 2 + 2 * (g ^ 2 / 16 + mu ^ 2)) * (1 - exp ((-3) * g * t / 4) * (cos (mu * t) + 3 * g / (4 * mu) * sin (mu * t)))) _ t :=
    (((((hasDerivAt_id' _).const_mul ((-3) * g)).div_const 4).exp.fun_mul (((hasDerivAt_id' _).const_mul mu).cos.fun_add (((hasDerivAt_id' _).const_mul mu).sin.const_mul (3 * g / (4 * mu))))).const_sub 1).const_mul ((g ^ 2 / 16 + mu ^ 2) / (g ^ 2 + 2 * (g ^ 2 / 16 + mu ^ 2)))
  rw [hder.deriv]
  field_simp
  ring

/-- If Δ²/γ² = y²(1 − 4y) and Ω²/γ² = y(1 − 2y)² with y > 0, the characteristic cubic factors as (x + y)²(x + 1/2 − 2y), so x = −y is a repeated root. -/
theorem characteristic_cubic_has_repeated_root_on_curve (y x dsq fsq : ℝ) (hy : 0 < y) (edsq : dsq = y ^ 2 * (1 - 4 * y))
    (efsq : fsq = y * (1 - 2 * y) ^ 2) :
    x ^ 3 + x ^ 2 / 2 + x * (dsq + fsq) + dsq / 2 = (x + y) ^ 2 * (x + 1 / 2 - 2 * y) := by
  subst efsq edsq
  ring

/-- For y > 0, the scaled squared detuning Δ²/γ² = y²(1 − 4y) on the curve of repeated roots has the derivative 2y(1 − 6y) with respect to y. -/
theorem squared_detuning_derivative_along_repeated_root_curve (y : ℝ) (hy : 0 < y) :
    deriv (fun y ↦ y ^ 2 * (1 - 4 * y)) y = 2 * y * (1 - 6 * y) := by
  have hder : HasDerivAt (fun y ↦ y ^ 2 * (1 - 4 * y)) _ y :=
    ((hasDerivAt_id' _).fun_pow 2).fun_mul (((hasDerivAt_id' _).const_mul 4).const_sub 1)
  rw [hder.deriv]
  ring

end DrivenTwoLevelAtomLineWidth
